import Mathlib

/-!
# Sidewall scattering in a line with a cylindrical Fermi surface

A conducting line along x has sidewalls at y = 0 and y = W. Its Fermi surface is a circular cylinder with its axis along z. A uniform electric field points along x, and the response is linear in the field, with a uniform relaxation time. Each sidewall reflects the fraction P of the carriers specularly; the rest leave it with the equilibrium distribution.

L is the mean free path, and S = |sin φ|, where φ is the angle between a carrier's velocity and the x axis. gp and gm are the deviations from the equilibrium distribution at position y, divided by the deviation in the bulk, for carriers moving toward +y and −y. A is the amplitude of the wall term in both. Q stands for exp(−W/(L·S)), the attenuation factor for one crossing between the sidewalls.
-/

open Real

namespace SidewallScatteringInALineWith

/-- For carriers moving toward +y, the normalized deviation gp = 1 − A·exp(−y/(L·S)) satisfies the steady-state Boltzmann equation L·S·dgp/dy + gp = 1. -/
theorem deviation_toward_positive_y_satisfies_boltzmann_equation (y W L S P A gp : ℝ) (hy : 0 < y) (hW : 0 < W) (hL : 0 < L) (hS : 0 < S) (hP : 0 < P)
    (hne : 1 - P * exp ((-W) / (L * S)) ≠ 0)
    (eA : A = (1 - P) / (1 - P * exp ((-W) / (L * S))))
    (egp : gp = 1 - A * exp ((-y) / (L * S))) :
    L * S * deriv (fun y ↦ 1 - (1 - P) / (1 - P * exp ((-W) / (L * S))) * exp ((-y) / (L * S))) y + gp = 1 := by
  subst egp eA
  have hder : HasDerivAt (fun y ↦ 1 - (1 - P) / (1 - P * exp ((-W) / (L * S))) * exp ((-y) / (L * S))) _ y :=
    (((hasDerivAt_id' _).fun_neg.div_const (L * S)).exp.const_mul ((1 - P) / (1 - P * exp ((-W) / (L * S))))).const_sub 1
  rw [hder.deriv]
  field_simp
  ring

/-- For carriers moving toward −y, the normalized deviation gm = 1 − A·exp(−(W − y)/(L·S)) satisfies the steady-state Boltzmann equation −L·S·dgm/dy + gm = 1. -/
theorem deviation_toward_negative_y_satisfies_boltzmann_equation (y W L S P A gm : ℝ) (hy : 0 < y) (hW : 0 < W) (hL : 0 < L) (hS : 0 < S) (hP : 0 < P)
    (hne : 1 - P * exp ((-W) / (L * S)) ≠ 0)
    (eA : A = (1 - P) / (1 - P * exp ((-W) / (L * S))))
    (egm : gm = 1 - A * exp ((-(W - y)) / (L * S))) :
    gm - L * S * deriv (fun y ↦ 1 - (1 - P) / (1 - P * exp ((-W) / (L * S))) * exp ((-(W - y)) / (L * S))) y = 1 := by
  subst egm eA
  have hder : HasDerivAt (fun y ↦ 1 - (1 - P) / (1 - P * exp ((-W) / (L * S))) * exp ((-(W - y)) / (L * S))) _ y :=
    ((((hasDerivAt_id' _).const_sub W).fun_neg.div_const (L * S)).exp.const_mul ((1 - P) / (1 - P * exp ((-W) / (L * S))))).const_sub 1
  rw [hder.deriv]
  field_simp
  ring

/-- The wall factor (1 − P)(1 − Q)/(1 − P·Q) equals its value at Q = 0, which is 1 − P, minus the remainder (1 − P)²·Q/(1 − P·Q). -/
theorem wall_factor_eq_value_at_zero_sub_remainder (P Q : ℝ) (hP : 0 < P) (hQ : 0 < Q) (hne : 1 - P * Q ≠ 0) :
    (1 - P) * (1 - Q) / (1 - P * Q) = 1 - P - (1 - P) ^ 2 * Q / (1 - P * Q) := by
  field_simp
  ring

end SidewallScatteringInALineWith
